import Mathlib

/-!
# Strain in an elastic island on a stretched substrate

An island of length Lx, Young's modulus Yx and thickness hx is bonded to a stretched substrate through a layer of shear modulus Gx and thickness sx that carries only shear. The substrate has uniform tensile strain ex, unaltered by the island. These quantities are all positive. The position x runs from −Lx/2 to Lx/2. The premises are one-dimensional linear elasticity, unloaded end faces, no bending and no residual stress.

With the transfer length lt = √(Yx·hx·sx/Gx), force balance and the free-end conditions give the island's displacement

u(x) = ex·x − ex·lt·sinh(x/lt)/cosh(Lx/(2·lt)).

The island's strain is du/dx. Its largest value, at the centre, is peak = ex·(1 − 1/cosh(Lx/(2·lt))). The theorems take these expressions for u and peak as given.
-/

open Real

namespace StrainInAnElasticIslandOn

/-- The strain du/dx of the given displacement is zero at the island's right end, x = Lx/2. -/
theorem strain_vanishes_at_right_end (Lx Yx hx sx Gx ex : ℝ) (hLx : 0 < Lx) (hYx : 0 < Yx) (hhx : 0 < hx) (hsx : 0 < sx)
    (hGx : 0 < Gx) (hex : 0 < ex) :
    deriv (fun x ↦ ex * x - ex * √(Yx * hx * sx / Gx) * sinh (x / √(Yx * hx * sx / Gx)) / cosh (Lx / (2 * √(Yx * hx * sx / Gx)))) (Lx / 2) = 0 := by
  have hder : HasDerivAt (fun x ↦ ex * x - ex * √(Yx * hx * sx / Gx) * sinh (x / √(Yx * hx * sx / Gx)) / cosh (Lx / (2 * √(Yx * hx * sx / Gx)))) _ (Lx / 2) :=
    ((hasDerivAt_id' _).const_mul ex).fun_sub ((((hasDerivAt_id' _).div_const (√(Yx * hx * sx / Gx))).sinh.const_mul (ex * √(Yx * hx * sx / Gx))).div_const (cosh (Lx / (2 * √(Yx * hx * sx / Gx)))))
  rw [hder.deriv]
  field_simp
  ring

/-- The strain du/dx of the given displacement is zero at the island's left end, x = −Lx/2. -/
theorem strain_vanishes_at_left_end (Lx Yx hx sx Gx ex : ℝ) (hLx : 0 < Lx) (hYx : 0 < Yx) (hhx : 0 < hx) (hsx : 0 < sx)
    (hGx : 0 < Gx) (hex : 0 < ex) :
    deriv (fun x ↦ ex * x - ex * √(Yx * hx * sx / Gx) * sinh (x / √(Yx * hx * sx / Gx)) / cosh (Lx / (2 * √(Yx * hx * sx / Gx)))) ((-Lx) / 2) = 0 := by
  have hder : HasDerivAt (fun x ↦ ex * x - ex * √(Yx * hx * sx / Gx) * sinh (x / √(Yx * hx * sx / Gx)) / cosh (Lx / (2 * √(Yx * hx * sx / Gx)))) _ ((-Lx) / 2) :=
    ((hasDerivAt_id' _).const_mul ex).fun_sub ((((hasDerivAt_id' _).div_const (√(Yx * hx * sx / Gx))).sinh.const_mul (ex * √(Yx * hx * sx / Gx))).div_const (cosh (Lx / (2 * √(Yx * hx * sx / Gx)))))
  rw [hder.deriv]
  simp only [Real.sinh_eq, Real.cosh_eq, Real.tanh_eq_sinh_div_cosh]
  field_simp
  ring

/-- With the given expression for the peak strain and nonzero denominators, the ratio of the substrate strain to the island's peak strain is cosh(Lx/(2·lt))/(cosh(Lx/(2·lt)) − 1). -/
theorem ratio_of_substrate_strain_to_peak_strain (Lx Yx hx sx Gx ex lt peak : ℝ) (hLx : 0 < Lx) (hYx : 0 < Yx) (hhx : 0 < hx)
    (hsx : 0 < sx) (hGx : 0 < Gx) (hex : 0 < ex) (hne : peak ≠ 0)
    (hne1 : cosh (Lx / (2 * lt)) - 1 ≠ 0) (elt : lt = √(Yx * hx * sx / Gx))
    (epeak : peak = ex * (1 - 1 / cosh (Lx / (2 * lt)))) :
    ex / peak = cosh (Lx / (2 * lt)) / (cosh (Lx / (2 * lt)) - 1) := by
  subst epeak elt
  field_simp

end StrainInAnElasticIslandOn
